import Mathlib

/-!
# Charge control in a switched junction diode: recombination lifetime, stored charge and extracted fraction

The excess hole charge Q in a diode's drift region obeys dQ/dt = i − Q/tau, with diode current i and lifetime tau. Recombination occurs at single-level platinum centres of density Nt, with electron and hole capture coefficients kn and kp; emission is neglected. Electrons and holes have the same density n, and fo is the fraction of centres holding an electron.

Qon is the charge at time t after a constant forward current i = aF starts in an empty diode. Qrev is the charge at time t after the current steps from steady forward conduction to i = −aR, and applies until the charge reaches zero. Both aF and aR are positive magnitudes. With r = aF/aR, the fraction of the initial charge extracted through the terminals is log(1 + r)/r, where log is the natural logarithm.
-/

open Real

namespace ChargeControlInASwitchedJunction

/-- At the occupancy fo = kn/(kn + kp), the electron and hole capture rates per centre are equal, for any positive carrier density n. -/
theorem capture_rates_balance_at_steady_occupancy (kn kp n fo : ℝ) (hkn : 0 < kn) (hkp : 0 < kp) (hn : 0 < n) (efo : fo = kn / (kn + kp)) :
    kn * n * (1 - fo) = kp * n * fo := by
  subst efo
  field_simp
  ring

/-- At the occupancy fo = kn/(kn + kp), the hole capture rate per volume equals the carrier density n divided by the lifetime (1/kn + 1/kp)/Nt. -/
theorem recombination_rate_eq_density_div_lifetime (kn kp Nt n fo : ℝ) (hkn : 0 < kn) (hkp : 0 < kp) (hNt : 0 < Nt) (hn : 0 < n)
    (efo : fo = kn / (kn + kp)) :
    Nt * kp * n * fo = n / ((1 / kn + 1 / kp) / Nt) := by
  subst efo
  field_simp
  ring

/-- For t > 0, the charge Qon = aF·tau·(1 − exp(−t/tau)) satisfies the charge-control equation with forward current, dQon/dt = aF − Qon/tau. -/
theorem forward_charge_satisfies_charge_control (t tau aF Qon : ℝ) (ht : 0 < t) (htau : 0 < tau) (haF : 0 < aF)
    (eQon : Qon = aF * tau * (1 - exp ((-t) / tau))) :
    deriv (fun t ↦ aF * tau * (1 - exp ((-t) / tau))) t = aF - Qon / tau := by
  subst eQon
  have hder : HasDerivAt (fun t ↦ aF * tau * (1 - exp ((-t) / tau))) _ t :=
    (((hasDerivAt_id' _).fun_neg.div_const tau).exp.const_sub 1).const_mul (aF * tau)
  rw [hder.deriv]
  field_simp
  ring

/-- For t > 0, the expression Qrev = −aR·tau + (aF·tau + aR·tau)·exp(−t/tau) satisfies the charge-control equation with reverse current, dQrev/dt = −aR − Qrev/tau. -/
theorem reverse_charge_satisfies_charge_control (t tau aF aR Qrev : ℝ) (ht : 0 < t) (htau : 0 < tau) (haF : 0 < aF) (haR : 0 < aR)
    (eQrev : Qrev = (-aR) * tau + (aF * tau + aR * tau) * exp ((-t) / tau)) :
    deriv (fun t ↦ (-aR) * tau + (aF * tau + aR * tau) * exp ((-t) / tau)) t = (-aR) - Qrev / tau := by
  subst eQrev
  have hder : HasDerivAt (fun t ↦ (-aR) * tau + (aF * tau + aR * tau) * exp ((-t) / tau)) _ t :=
    (((hasDerivAt_id' _).fun_neg.div_const tau).exp.const_mul (aF * tau + aR * tau)).const_add ((-aR) * tau)
  rw [hder.deriv]
  field_simp
  ring

/-- At the instant of reversal, t = 0, the expression for the charge under reverse current equals the steady forward charge aF·tau. -/
theorem reverse_charge_starts_at_steady_forward_charge (tau aF aR : ℝ) (htau : 0 < tau) (haF : 0 < aF) (haR : 0 < aR) :
    (-aR) * tau + (aF * tau + aR * tau) * exp ((-0) / tau) = aF * tau := by
  norm_num

/-- For r > 0, the derivative of the extracted fraction log(1 + r)/r with respect to the current ratio r is (r/(1 + r) − log(1 + r))/r². -/
theorem deriv_extracted_fraction_wrt_current_ratio (r : ℝ) (hr : 0 < r) :
    deriv (fun r ↦ log (1 + r) / r) r = (r / (1 + r) - log (1 + r)) / r ^ 2 := by
  have hder : HasDerivAt (fun r ↦ log (1 + r) / r) _ r :=
    (((hasDerivAt_id' _).const_add 1).log (by positivity)).fun_div (hasDerivAt_id' _) (by positivity)
  rw [hder.deriv]
  ring

end ChargeControlInASwitchedJunction
